import Mathlib

/-!
# Optimal sputtering time, signal-to-noise ratio and error propagation

A sputtered film has thickness equal to the shutter-open time st times a deposition rate that varies between wafers, with mean mr and variance vr, both independent of st. The target thickness is Tg; all four quantities are positive. The mean squared thickness error is taken as Loss = st²·vr + (st·mr − Tg)². The signal-to-noise ratio is eta = mr²/vr, the optimal time is sopt = Tg·mr/(mr² + vr), and the minimum loss is Lopt = Tg²/(1 + eta).

The logarithmic sensitivity of a quantity f to x is x·∂(ln f)/∂x, with the other parameters fixed. For error propagation, mr and vr are estimated from n wafers, and kk = n − 1 is the number of degrees of freedom. Assuming independent, normally distributed rates, the two estimates are independent, with variances vr/(kk + 1) and 2·vr²/kk; these statistical facts are taken as given.
-/

open Real

namespace OptimalSputteringTimeSignalToNoise

/-- The mean squared thickness error equals Lopt plus (mr² + vr) times the squared deviation of the shutter time from sopt. -/
theorem loss_eq_completed_square (mr vr st Tg eta Lopt Loss sopt : ℝ) (hmr : 0 < mr) (hvr : 0 < vr) (hst : 0 < st)
    (hTg : 0 < Tg) (eeta : eta = mr ^ 2 / vr) (eLopt : Lopt = Tg ^ 2 / (1 + eta))
    (eLoss : Loss = st ^ 2 * vr + (st * mr - Tg) ^ 2)
    (esopt : sopt = Tg * mr / (mr ^ 2 + vr)) :
    Loss = (mr ^ 2 + vr) * (st - sopt) ^ 2 + Lopt := by
  subst esopt eLoss eLopt eeta
  field_simp
  ring

/-- The derivative of the mean squared thickness error with respect to the shutter time is 2(mr² + vr)(st − sopt). -/
theorem deriv_loss_wrt_time (mr vr st Tg sopt : ℝ) (hmr : 0 < mr) (hvr : 0 < vr) (hst : 0 < st) (hTg : 0 < Tg)
    (esopt : sopt = Tg * mr / (mr ^ 2 + vr)) :
    deriv (fun st ↦ st ^ 2 * vr + (st * mr - Tg) ^ 2) st = 2 * (mr ^ 2 + vr) * (st - sopt) := by
  subst esopt
  have hder : HasDerivAt (fun st ↦ st ^ 2 * vr + (st * mr - Tg) ^ 2) _ st :=
    (((hasDerivAt_id' _).fun_pow 2).mul_const vr).fun_add ((((hasDerivAt_id' _).mul_const mr).sub_const Tg).fun_pow 2)
  rw [hder.deriv]
  field_simp
  ring

/-- At the shutter time sopt, the mean squared thickness error equals Lopt = Tg²/(1 + eta). -/
theorem loss_at_optimal_time (mr vr Tg eta Lopt sopt : ℝ) (hmr : 0 < mr) (hvr : 0 < vr) (hTg : 0 < Tg)
    (eeta : eta = mr ^ 2 / vr) (eLopt : Lopt = Tg ^ 2 / (1 + eta))
    (esopt : sopt = Tg * mr / (mr ^ 2 + vr)) :
    sopt ^ 2 * vr + (sopt * mr - Tg) ^ 2 = Lopt := by
  subst esopt eLopt eeta
  field_simp
  ring

/-- The mean thickness sopt·mr at the optimal time lies below the target by Tg/(1 + eta). -/
theorem optimal_mean_thickness_below_target (mr vr Tg eta sopt : ℝ) (hmr : 0 < mr) (hvr : 0 < vr) (hTg : 0 < Tg)
    (eeta : eta = mr ^ 2 / vr) (esopt : sopt = Tg * mr / (mr ^ 2 + vr)) :
    sopt * mr = Tg - Tg / (1 + eta) := by
  subst esopt eeta
  field_simp
  ring

/-- The logarithmic sensitivity of the rate's standard deviation √vr to its variance is 1/2. -/
theorem log_sensitivity_std_dev_to_variance (vr : ℝ) (hvr : 0 < vr) :
    vr * deriv (fun vr ↦ log (√vr)) vr = 1 / 2 := by
  have hder : HasDerivAt (fun vr ↦ log (√vr)) _ vr :=
    ((hasDerivAt_id' _).sqrt (by positivity)).log (by positivity)
  rw [hder.deriv]
  grind

/-- The logarithmic sensitivity of the signal-to-noise ratio to the mean rate is 2. -/
theorem log_sensitivity_snr_to_mean_rate (mr vr : ℝ) (hmr : 0 < mr) (hvr : 0 < vr) :
    mr * deriv (fun mr ↦ log (mr ^ 2 / vr)) mr = 2 := by
  have hder : HasDerivAt (fun mr ↦ log (mr ^ 2 / vr)) _ mr :=
    (((hasDerivAt_id' _).fun_pow 2).div_const vr).log (by positivity)
  rw [hder.deriv]
  field_simp
  ring

/-- The logarithmic sensitivity of the signal-to-noise ratio to the rate variance is −1. -/
theorem log_sensitivity_snr_to_variance (mr vr : ℝ) (hmr : 0 < mr) (hvr : 0 < vr) :
    vr * deriv (fun vr ↦ log (mr ^ 2 / vr)) vr = -1 := by
  have hder : HasDerivAt (fun vr ↦ log (mr ^ 2 / vr)) _ vr :=
    ((hasDerivAt_const _ (mr ^ 2)).fun_div (hasDerivAt_id' _) (by positivity)).log (by positivity)
  rw [hder.deriv]
  field_simp
  ring

/-- The logarithmic sensitivity of the optimal time to the mean rate is (1 − eta)/(1 + eta). -/
theorem log_sensitivity_optimal_time_to_mean_rate (mr vr Tg eta : ℝ) (hmr : 0 < mr) (hvr : 0 < vr) (hTg : 0 < Tg)
    (eeta : eta = mr ^ 2 / vr) :
    mr * deriv (fun mr ↦ log (Tg * mr / (mr ^ 2 + vr))) mr = (1 - eta) / (1 + eta) := by
  subst eeta
  have hder : HasDerivAt (fun mr ↦ log (Tg * mr / (mr ^ 2 + vr))) _ mr :=
    (((hasDerivAt_id' _).const_mul Tg).fun_div (((hasDerivAt_id' _).fun_pow 2).add_const vr) (by positivity)).log (by positivity)
  rw [hder.deriv]
  field_simp
  ring

/-- The logarithmic sensitivity of the optimal time to the rate variance is −1/(1 + eta). -/
theorem log_sensitivity_optimal_time_to_variance (mr vr Tg eta : ℝ) (hmr : 0 < mr) (hvr : 0 < vr) (hTg : 0 < Tg)
    (eeta : eta = mr ^ 2 / vr) :
    vr * deriv (fun vr ↦ log (Tg * mr / (mr ^ 2 + vr))) vr = (-1) / (1 + eta) := by
  subst eeta
  have hder : HasDerivAt (fun vr ↦ log (Tg * mr / (mr ^ 2 + vr))) _ vr :=
    ((hasDerivAt_const _ (Tg * mr)).fun_div ((hasDerivAt_id' _).const_add (mr ^ 2)) (by positivity)).log (by positivity)
  rw [hder.deriv]
  field_simp
  ring

/-- The logarithmic sensitivity of the minimum loss to the mean rate is −2·eta/(1 + eta). -/
theorem log_sensitivity_min_loss_to_mean_rate (mr vr Tg eta : ℝ) (hmr : 0 < mr) (hvr : 0 < vr) (hTg : 0 < Tg)
    (eeta : eta = mr ^ 2 / vr) :
    mr * deriv (fun mr ↦ log (Tg ^ 2 / (1 + mr ^ 2 / vr))) mr = (-2) * eta / (1 + eta) := by
  subst eeta
  have hder : HasDerivAt (fun mr ↦ log (Tg ^ 2 / (1 + mr ^ 2 / vr))) _ mr :=
    ((hasDerivAt_const _ (Tg ^ 2)).fun_div ((((hasDerivAt_id' _).fun_pow 2).div_const vr).const_add 1) (by positivity)).log (by positivity)
  rw [hder.deriv]
  field_simp
  ring

/-- The logarithmic sensitivity of the minimum loss to the rate variance is eta/(1 + eta). -/
theorem log_sensitivity_min_loss_to_variance (mr vr Tg eta : ℝ) (hmr : 0 < mr) (hvr : 0 < vr) (hTg : 0 < Tg)
    (eeta : eta = mr ^ 2 / vr) :
    vr * deriv (fun vr ↦ log (Tg ^ 2 / (1 + mr ^ 2 / vr))) vr = eta / (1 + eta) := by
  subst eeta
  have hder : HasDerivAt (fun vr ↦ log (Tg ^ 2 / (1 + mr ^ 2 / vr))) _ vr :=
    ((hasDerivAt_const _ (Tg ^ 2)).fun_div (((hasDerivAt_const _ (mr ^ 2)).fun_div (hasDerivAt_id' _) (by positivity)).const_add 1) (by positivity)).log (by positivity)
  rw [hder.deriv]
  field_simp
  ring

/-- The first-order error propagation sum for ln sopt, its squared derivatives with respect to mr and vr weighted by vr/(kk + 1) and 2·vr²/kk respectively, equals [(eta − 1)²/((kk + 1)·eta) + 2/kk]/(1 + eta)². -/
theorem error_propagation_sum_log_optimal_time (mr vr Tg kk eta : ℝ) (hmr : 0 < mr) (hvr : 0 < vr) (hTg : 0 < Tg) (hkk : 0 < kk)
    (eeta : eta = mr ^ 2 / vr) :
    (deriv (fun mr ↦ log (Tg * mr / (mr ^ 2 + vr))) mr) ^ 2 * vr / (kk + 1) + (deriv (fun vr ↦ log (Tg * mr / (mr ^ 2 + vr))) vr) ^ 2 * 2 * vr ^ 2 / kk = ((eta - 1) ^ 2 / ((kk + 1) * eta) + 2 / kk) / (1 + eta) ^ 2 := by
  subst eeta
  have hder1 : HasDerivAt (fun mr ↦ log (Tg * mr / (mr ^ 2 + vr))) _ mr :=
    (((hasDerivAt_id' _).const_mul Tg).fun_div (((hasDerivAt_id' _).fun_pow 2).add_const vr) (by positivity)).log (by positivity)
  have hder2 : HasDerivAt (fun vr ↦ log (Tg * mr / (mr ^ 2 + vr))) _ vr :=
    ((hasDerivAt_const _ (Tg * mr)).fun_div ((hasDerivAt_id' _).const_add (mr ^ 2)) (by positivity)).log (by positivity)
  rw [hder1.deriv, hder2.deriv]
  field_simp
  ring

end OptimalSputteringTimeSignalToNoise
